import Mathlib

/-!
# Two anyons in a planar harmonic trap: trap separation and the boson and fermion limits

Two identical particles without internal degrees of freedom move in a planar harmonic trap of frequency ω. A counterclockwise exchange multiplies the wave function by exp(iπα), with α = 0 for bosons and α = 1 for fermions. States have finite norm and finite kinetic energy.

The symbols x1 and x2 are the particles' coordinates along one Cartesian axis. The symbol q, physically between 0 and 1, is the variable of the partition function, the sum of q^(E/ħω) over all states with energies E. Two formulas are taken as given. A single planar oscillator, and hence also the centre of mass, has the partition function Z₁(q) = q/(1−q)². For 0 ≤ α ≤ 1, the Leinaas–Myrheim spectrum of the pair gives Z = Z₁(q)·(q^(1+α) + q^(3−α))/(1−q²)². In counting unordered pairs of one-particle states, Z₁(q²) = q²/(1−q²)² counts the doubly occupied states.
-/

open Real

namespace TwoAnyonsInAPlanarHarmonic

/-- Along one axis, the sum x1² + x2² in the trap potential equals twice the square of the centre-of-mass coordinate (x1 + x2)/2 plus half the square of the relative coordinate x1 − x2. -/
theorem sum_of_squares_splits_into_centre_of_mass_and_relative (x1 x2 : ℝ) :
    x1 ^ 2 + x2 ^ 2 = 2 * ((x1 + x2) / 2) ^ 2 + (x1 - x2) ^ 2 / 2 := by
  ring

/-- For q > 0 with nonzero denominators, the two-boson expression [Z₁(q)² + Z₁(q²)]/2 equals Z₁(q)·(q + q³)/(1−q²)², the anyon formula Z at α = 0. -/
theorem boson_partition_function_eq_anyon_formula_at_alpha_zero (q : ℝ) (hq : 0 < q) (hne : (1 - q) ^ 2 ≠ 0) (hne1 : (1 - q ^ 2) ^ 2 ≠ 0) :
    ((q / (1 - q) ^ 2) ^ 2 + q ^ 2 / (1 - q ^ 2) ^ 2) / 2 = q / (1 - q) ^ 2 * (q + q ^ 3) / (1 - q ^ 2) ^ 2 := by
  grind

/-- For q > 0 with nonzero denominators, the two-fermion expression [Z₁(q)² − Z₁(q²)]/2 equals Z₁(q)·2q²/(1−q²)², the anyon formula Z at α = 1. -/
theorem fermion_partition_function_eq_anyon_formula_at_alpha_one (q : ℝ) (hq : 0 < q) (hne : (1 - q) ^ 2 ≠ 0) (hne1 : (1 - q ^ 2) ^ 2 ≠ 0) :
    ((q / (1 - q) ^ 2) ^ 2 - q ^ 2 / (1 - q ^ 2) ^ 2) / 2 = q / (1 - q) ^ 2 * (2 * q ^ 2) / (1 - q ^ 2) ^ 2 := by
  grind

end TwoAnyonsInAPlanarHarmonic
